import Mathlib

/-!
# Stretching frequencies of an SiH₂ or GeH₂ surface group

A central atom (Si or Ge) of mass bm holds two hydrogen atoms, each of mass hm, by equivalent bonds that enclose the angle p. The nuclei move classically with small displacements, and bending forces are left out. For bond elongations s₁ and s₂ the stretching energy is ½ sf (s₁² + s₂²) + q s₁ s₂, so sf is the stretch constant of one bond and q the coupling constant, taken as positive here.

Without back bonds, the squared angular frequencies are (sf + q)(1/hm + (1 + cos p)/bm) for the symmetric stretch, called X, and (sf − q)(1/hm + (1 − cos p)/bm) for the antisymmetric stretch.

A back bond is modelled as a spring of constant kk that ties the central atom to a fixed lattice along the bisector of the angle. The squared angular frequencies λ of the symmetric motion are then the zeros of λ² − (X + kk/bm) λ + (sf + q) kk/(hm bm).
-/

open Real

namespace StretchingFrequenciesOfAnSihOr

/-- Without back bonds, the squared angular frequency of the antisymmetric stretch minus that of the symmetric stretch equals −2 [q (1/hm + 1/bm) + sf cos p / bm]. -/
theorem antisymmetric_sub_symmetric_sq_frequency (hm bm sf q p : ℝ) (hhm : 0 < hm) (hbm : 0 < bm) (hsf : 0 < sf) (hq : 0 < q) (hp : 0 < p) :
    (sf - q) * (1 / hm + (1 - cos p) / bm) - (sf + q) * (1 / hm + (1 + cos p) / bm) = (-2) * (q * (1 / hm + 1 / bm) + sf * cos p / bm) := by
  ring

/-- At λ = X, the squared angular frequency of the symmetric stretch without back bonds, the polynomial for the symmetric motion with a back bond has the value −(sf + q) kk (1 + cos p)/bm². -/
theorem back_bond_polynomial_at_unperturbed_symmetric_stretch (hm bm sf q p kk X : ℝ) (hhm : 0 < hm) (hbm : 0 < bm) (hsf : 0 < sf) (hq : 0 < q)
    (hp : 0 < p) (hkk : 0 < kk) (eX : X = (sf + q) * (1 / hm + (1 + cos p) / bm)) :
    X ^ 2 - (X + kk / bm) * X + (sf + q) * kk / (hm * bm) = (-(sf + q)) * kk * (1 + cos p) / bm ^ 2 := by
  subst eX
  ring

end StretchingFrequenciesOfAnSihOr
